import Mathlib

/-!
# Resistance feedback in a resistive-memory cell with a series electrode

A resistive-memory cell in series with an electrode of constant resistance s is reset by a constant voltage U. The cell resistance starts at a and grows at the rate c·exp(V/u), where V is the voltage across the cell, and c and u are positive constants. In the derivative of the cell voltage, z is the cell resistance itself; in the formula for the finite voltage change, z is its rise above a. The feedback coefficient λ = U·s/(u·(a + s)²) is the slope of V/u against the cell resistance at the start. With V/u linearised there, the rate diverges at the runaway time t* = 1/(λ·r), where r is the initial rate. The ratios x = s/a and v = U/u are used for the dependence of t* on the electrode.
-/

open Real

namespace ResistanceFeedbackInAResistiveMemory

/-- The derivative of the cell voltage U·z/(z + s) with respect to the cell resistance z is U·s/(z + s)². -/
theorem deriv_cell_voltage_wrt_cell_resistance (z s U : ℝ) (hz : 0 < z) (hs : 0 < s) (hU : 0 < U) :
    deriv (fun z ↦ U * z / (z + s)) z = U * s / (z + s) ^ 2 := by
  have hder : HasDerivAt (fun z ↦ U * z / (z + s)) _ z :=
    ((hasDerivAt_id' _).const_mul U).fun_div ((hasDerivAt_id' _).add_const s) (by positivity)
  rw [hder.deriv]
  ring

/-- When the cell resistance rises from a to a + z, the cell voltage in units of u rises by λ·z/(1 + z/(a + s)), where λ is the feedback coefficient. -/
theorem scaled_cell_voltage_rise_eq (z a s u U : ℝ) (hz : 0 < z) (ha : 0 < a) (hs : 0 < s) (hu : 0 < u) (hU : 0 < U) :
    (U * (a + z) / (a + z + s) - U * a / (a + s)) / u = U * s / (u * (a + s) ^ 2) * z / (1 + z / (a + s)) := by
  field_simp
  ring

/-- The factor s/(a + s)² of the feedback coefficient has the derivative (a − s)/(a + s)³ with respect to the electrode resistance s. -/
theorem deriv_feedback_factor_wrt_series_resistance (a s : ℝ) (ha : 0 < a) (hs : 0 < s) :
    deriv (fun s ↦ s / (a + s) ^ 2) s = (a - s) / (a + s) ^ 3 := by
  have hder : HasDerivAt (fun s ↦ s / (a + s) ^ 2) _ s :=
    (hasDerivAt_id' _).fun_div (((hasDerivAt_id' _).const_add a).fun_pow 2) (by positivity)
  rw [hder.deriv]
  field_simp
  ring

/-- The logarithm of the runaway time in units of a/c, written as 2·ln(1 + x) − ln(v·x) − v/(1 + x), has the derivative (x² + v·x − 1)/(x·(1 + x)²) with respect to the resistance ratio x at fixed v. -/
theorem deriv_log_runaway_time_wrt_resistance_ratio (x v : ℝ) (hx : 0 < x) (hv : 0 < v) :
    deriv (fun x ↦ 2 * log (1 + x) - log (v * x) - v / (1 + x)) x = (x ^ 2 + v * x - 1) / (x * (1 + x) ^ 2) := by
  have hder : HasDerivAt (fun x ↦ 2 * log (1 + x) - log (v * x) - v / (1 + x)) _ x :=
    (((((hasDerivAt_id' _).const_add 1).log (by positivity)).const_mul 2).fun_sub (((hasDerivAt_id' _).const_mul v).log (by positivity))).fun_sub ((hasDerivAt_const _ v).fun_div ((hasDerivAt_id' _).const_add 1) (by positivity))
  rw [hder.deriv]
  field_simp
  ring

end ResistanceFeedbackInAResistiveMemory
